import Mathlib

/-!
# Resistance drift in an amorphous phase-change cell

The glass in an amorphous phase-change cell relaxes at constant temperature, and its resistance drifts. The structural state sg starts at s0 at time t = 0 and falls in steps of size dd, with attempt frequency w and barrier ep·(1 − sg). Here th is Boltzmann's constant times the hold temperature. The continuous rate equation gives sg = −(th/ep)·ln((t + tau0s)/tau1s), which is used here as the relaxation law; tau0s is the offset time and tau1s − tau0s the time at which sg reaches 0. The activation energy of conduction is a constant minus ac·sg, so the logarithm of the resistance contains the structural term −ac·sg/th. The symbol th2 is Boltzmann's constant times a second temperature, that of a brief reading or of a second hold, and b is the relaxation barrier reached when the second hold begins.
-/

open Real

namespace ResistanceDriftInAnAmorphousPhase

/-- Under the logarithmic relaxation law, the structural term −ac·sg/th of the log-resistance equals ac/ep times the logarithm of (t + tau0s)/tau1s. -/
theorem structural_term_of_log_resistance_eq_log_time (th ep w dd s0 t ac tau1s tau0s sg : ℝ) (hth : 0 < th) (hep : 0 < ep) (hw : 0 < w)
    (hdd : 0 < dd) (hs0 : 0 < s0) (ht : 0 < t) (hac : 0 < ac)
    (etau1s : tau1s = th * exp (ep / th) / (w * dd * ep))
    (etau0s : tau0s = tau1s * exp ((-s0) * ep / th))
    (esg : sg = (-(th / ep)) * log ((t + tau0s) / tau1s)) :
    (-ac) * sg / th = ac / ep * log ((t + tau0s) / tau1s) := by
  subst esg etau0s etau1s
  field_simp

/-- The derivative of the structural term of the log-resistance with respect to ln t, at constant temperature, is (ac/ep)·t/(t + tau0s). -/
theorem log_log_slope_of_resistance_drift (th ep w dd s0 t ac tau1s tau0s : ℝ) (hth : 0 < th) (hep : 0 < ep) (hw : 0 < w)
    (hdd : 0 < dd) (hs0 : 0 < s0) (ht : 0 < t) (hac : 0 < ac)
    (etau1s : tau1s = th * exp (ep / th) / (w * dd * ep))
    (etau0s : tau0s = tau1s * exp ((-s0) * ep / th)) :
    t * deriv (fun t ↦ (-ac) * ((-(th / ep)) * log ((t + th * exp (ep / th) / (w * dd * ep) * exp ((-s0) * ep / th)) / (th * exp (ep / th) / (w * dd * ep)))) / th) t = ac / ep * t / (t + tau0s) := by
  subst etau0s etau1s
  have hder : HasDerivAt (fun t ↦ (-ac) * ((-(th / ep)) * log ((t + th * exp (ep / th) / (w * dd * ep) * exp ((-s0) * ep / th)) / (th * exp (ep / th) / (w * dd * ep)))) / th) _ t :=
    ((((((hasDerivAt_id' _).add_const (th * exp (ep / th) / (w * dd * ep) * exp ((-s0) * ep / th))).div_const (th * exp (ep / th) / (w * dd * ep))).log (by positivity)).const_mul (-(th / ep))).const_mul (-ac)).div_const th
  rw [hder.deriv]
  field_simp

/-- For a cell relaxed at the hold temperature and read at a second temperature, the structural term −ac·sg/th2 of the log-resistance equals ac·th/(ep·th2) times the logarithm of (t + tau0s)/tau1s. -/
theorem structural_term_of_log_resistance_at_read_temperature (th ep w dd s0 t ac th2 tau1s tau0s sg : ℝ) (hth : 0 < th) (hep : 0 < ep) (hw : 0 < w)
    (hdd : 0 < dd) (hs0 : 0 < s0) (ht : 0 < t) (hac : 0 < ac) (hth2 : 0 < th2)
    (etau1s : tau1s = th * exp (ep / th) / (w * dd * ep))
    (etau0s : tau0s = tau1s * exp ((-s0) * ep / th))
    (esg : sg = (-(th / ep)) * log ((t + tau0s) / tau1s)) :
    (-ac) * sg / th2 = ac * th / (ep * th2) * log ((t + tau0s) / tau1s) := by
  subst esg etau0s etau1s
  ring

/-- The offset time of the second hold is proportional to th2·exp(b/th2). At fixed barrier b, the derivative of the logarithm of this expression with respect to ln th2 is 1 − b/th2. -/
theorem log_derivative_of_offset_time_after_temperature_step (th2 b : ℝ) (hth2 : 0 < th2) (hb : 0 < b) :
    th2 * deriv (fun th2 ↦ log (th2 * exp (b / th2))) th2 = 1 - b / th2 := by
  have hder : HasDerivAt (fun th2 ↦ log (th2 * exp (b / th2))) _ th2 :=
    ((hasDerivAt_id' _).fun_mul ((hasDerivAt_const _ b).fun_div (hasDerivAt_id' _) (by positivity)).exp).log (by positivity)
  rw [hder.deriv]
  field_simp
  ring

end ResistanceDriftInAnAmorphousPhase
